import Mathlib

/-!
# Two-state flicker under rate rescaling: exit time, exit channel and step count

A defect jumps between states 1 and 2 at constant rates k₁₂, k₂₁ and escapes from them at rates e₁, e₂. A visit starts in state 1. Rate rescaling divides k₁₂ and k₂₁ by α. With K = k₁₂+k₂₁, the equilibrium populations of states 2 and 1 are p = k₁₂/K and 1−p, and the averaged escape rate is ē = (1−p)e₁+p·e₂.

Put rho = e₂/e₁, r1s = e₁/ē, r2s = e₂/ē, qs = p·r2s, bs = r1s·r2s, cs = r2s(1−r1s), n0s = 1−qs+2qs², x = αē/K and u = 1/x. Fast flicker means x→0, slow flicker u→0.

Taken as given are the mean exit time τ, with ēτ = 1+cs·x/(1+bs·x), the probability of leaving from state 2, P = qs/(1+bs·x), and the mean number of steps including the escape, N = 1+p(2(1−p)+r2s·x)/(x(1+bs·x)). The theorems write these through rho and p.
-/

open Real

namespace TwoStateFlickerUnderRateRescaling

/-- The share qs = p·r2s of the equilibrium escape flux that leaves from state 2 equals one minus the share (1−p)·r1s that leaves from state 1. -/
theorem escape_shares_sum_to_one (rho p r2s qs r1s : ℝ) (hrho : 0 < rho) (hp : 0 < p) (hne : 1 - p + p * rho ≠ 0)
    (er2s : r2s = rho / (1 - p + p * rho)) (eqs : qs = p * r2s)
    (er1s : r1s = 1 / (1 - p + p * rho)) :
    qs = 1 - (1 - p) * r1s := by
  subst er1s eqs er2s
  field_simp
  ring

/-- The exit-time coefficient cs equals qs times the difference r2s − r1s of the normalised escape rates. -/
theorem time_coefficient_from_escape_rate_difference (rho p r1s r2s cs qs : ℝ) (hrho : 0 < rho) (hp : 0 < p) (hne : 1 - p + p * rho ≠ 0)
    (er1s : r1s = 1 / (1 - p + p * rho)) (er2s : r2s = rho / (1 - p + p * rho))
    (ecs : cs = r2s * (1 - r1s)) (eqs : qs = p * r2s) :
    cs = qs * (r2s - r1s) := by
  subst eqs ecs er2s er1s
  grind

/-- In terms of the escape-rate ratio rho, the exit-time coefficient is cs = p(rho − 1)·bs. -/
theorem time_coefficient_from_escape_rate_ratio (rho p r1s r2s bs cs : ℝ) (hrho : 0 < rho) (hp : 0 < p) (hne : 1 - p + p * rho ≠ 0)
    (er1s : r1s = 1 / (1 - p + p * rho)) (er2s : r2s = rho / (1 - p + p * rho))
    (ebs : bs = r1s * r2s) (ecs : cs = r2s * (1 - r1s)) :
    cs = p * (rho - 1) * bs := by
  subst ecs ebs er2s er1s
  grind

/-- The product p(1−p) of the equilibrium populations, multiplied by bs, equals the product qs(1−qs) of the two escape shares. -/
theorem population_product_times_bs_eq_escape_share_product (rho p r1s r2s bs qs : ℝ) (hrho : 0 < rho) (hp : 0 < p) (hne : 1 - p + p * rho ≠ 0)
    (er1s : r1s = 1 / (1 - p + p * rho)) (er2s : r2s = rho / (1 - p + p * rho))
    (ebs : bs = r1s * r2s) (eqs : qs = p * r2s) :
    p * (1 - p) * bs = qs * (1 - qs) := by
  subst eqs ebs er2s er1s
  field_simp
  ring

/-- The derivative of the scaled exit time ēτ with respect to x at x = 0 is cs. -/
theorem fast_flicker_exit_time_slope (rho p r1s r2s cs : ℝ) (hrho : 0 < rho) (hp : 0 < p) (hne : 1 - p + p * rho ≠ 0)
    (hne1 : 1 + 1 / (1 - p + p * rho) * (rho / (1 - p + p * rho)) * 0 ≠ 0)
    (er1s : r1s = 1 / (1 - p + p * rho)) (er2s : r2s = rho / (1 - p + p * rho))
    (ecs : cs = r2s * (1 - r1s)) :
    deriv (fun x ↦ 1 + rho / (1 - p + p * rho) * (1 - 1 / (1 - p + p * rho)) * x / (1 + 1 / (1 - p + p * rho) * (rho / (1 - p + p * rho)) * x)) 0 = cs := by
  subst ecs er2s er1s
  have hder : HasDerivAt (fun x ↦ 1 + rho / (1 - p + p * rho) * (1 - 1 / (1 - p + p * rho)) * x / (1 + 1 / (1 - p + p * rho) * (rho / (1 - p + p * rho)) * x)) _ 0 :=
    (((hasDerivAt_id' _).const_mul (rho / (1 - p + p * rho) * (1 - 1 / (1 - p + p * rho)))).fun_div (((hasDerivAt_id' _).const_mul (1 / (1 - p + p * rho) * (rho / (1 - p + p * rho)))).const_add 1) (by positivity)).const_add 1
  rw [hder.deriv]
  ring

/-- The derivative with respect to x of the probability P of leaving from state 2 is −qs·bs at x = 0. -/
theorem fast_flicker_exit_probability_slope (rho p r1s r2s bs qs : ℝ) (hrho : 0 < rho) (hp : 0 < p) (hne : 1 - p + p * rho ≠ 0)
    (hne1 : 1 + 1 / (1 - p + p * rho) * (rho / (1 - p + p * rho)) * 0 ≠ 0)
    (er1s : r1s = 1 / (1 - p + p * rho)) (er2s : r2s = rho / (1 - p + p * rho))
    (ebs : bs = r1s * r2s) (eqs : qs = p * r2s) :
    deriv (fun x ↦ p * (rho / (1 - p + p * rho)) / (1 + 1 / (1 - p + p * rho) * (rho / (1 - p + p * rho)) * x)) 0 = (-qs) * bs := by
  subst eqs ebs er2s er1s
  have hder : HasDerivAt (fun x ↦ p * (rho / (1 - p + p * rho)) / (1 + 1 / (1 - p + p * rho) * (rho / (1 - p + p * rho)) * x)) _ 0 :=
    (hasDerivAt_const _ (p * (rho / (1 - p + p * rho)))).fun_div (((hasDerivAt_id' _).const_mul (1 / (1 - p + p * rho) * (rho / (1 - p + p * rho)))).const_add 1) (by positivity)
  rw [hder.deriv]
  ring

/-- The expression for x·N, with the factor x cancelled, takes the value 2p(1−p) at x = 0. -/
theorem fast_flicker_step_count_leading_coefficient (rho p : ℝ) (hrho : 0 < rho) (hp : 0 < p)
    (hne : 1 + 1 / (1 - p + p * rho) * (rho / (1 - p + p * rho)) * 0 ≠ 0)
    (hne1 : 1 - p + p * rho ≠ 0) :
    0 + p * (2 * (1 - p) + rho / (1 - p + p * rho) * 0) / (1 + 1 / (1 - p + p * rho) * (rho / (1 - p + p * rho)) * 0) = 2 * p * (1 - p) := by
  ring

/-- The expression for x·N, with the factor x cancelled, has derivative n0s = 1 − qs + 2qs² with respect to x at x = 0. -/
theorem fast_flicker_step_count_constant_term (rho p r2s qs n0s : ℝ) (hrho : 0 < rho) (hp : 0 < p) (hne : 1 - p + p * rho ≠ 0)
    (hne1 : 1 + 1 / (1 - p + p * rho) * (rho / (1 - p + p * rho)) * 0 ≠ 0)
    (er2s : r2s = rho / (1 - p + p * rho)) (eqs : qs = p * r2s)
    (en0s : n0s = 1 - qs + 2 * qs ^ 2) :
    deriv (fun x ↦ x + p * (2 * (1 - p) + rho / (1 - p + p * rho) * x) / (1 + 1 / (1 - p + p * rho) * (rho / (1 - p + p * rho)) * x)) 0 = n0s := by
  subst en0s eqs er2s
  have hder : HasDerivAt (fun x ↦ x + p * (2 * (1 - p) + rho / (1 - p + p * rho) * x) / (1 + 1 / (1 - p + p * rho) * (rho / (1 - p + p * rho)) * x)) _ 0 :=
    (hasDerivAt_id' _).fun_add (((((hasDerivAt_id' _).const_mul (rho / (1 - p + p * rho))).const_add (2 * (1 - p))).const_mul p).fun_div (((hasDerivAt_id' _).const_mul (1 / (1 - p + p * rho) * (rho / (1 - p + p * rho)))).const_add 1) (by positivity))
  rw [hder.deriv]
  field_simp
  ring

/-- The scaled exit time, written as ēτ = (u + r2s)/(u + bs), equals 1/r1s at u = 0. -/
theorem slow_flicker_exit_time_value (rho p r1s : ℝ) (hrho : 0 < rho) (hp : 0 < p) (hne : 1 - p + p * rho ≠ 0)
    (hne1 : 0 + 1 / (1 - p + p * rho) * (rho / (1 - p + p * rho)) ≠ 0) (hne2 : r1s ≠ 0)
    (er1s : r1s = 1 / (1 - p + p * rho)) :
    (0 + rho / (1 - p + p * rho)) / (0 + 1 / (1 - p + p * rho) * (rho / (1 - p + p * rho))) = 1 / r1s := by
  subst er1s
  grind

/-- The derivative of the scaled exit time ēτ = (u + r2s)/(u + bs) with respect to u at u = 0 is −cs/bs². -/
theorem slow_flicker_exit_time_slope (rho p r1s r2s bs cs : ℝ) (hrho : 0 < rho) (hp : 0 < p) (hne : 1 - p + p * rho ≠ 0)
    (hne1 : 0 + 1 / (1 - p + p * rho) * (rho / (1 - p + p * rho)) ≠ 0) (hne2 : bs ^ 2 ≠ 0)
    (er1s : r1s = 1 / (1 - p + p * rho)) (er2s : r2s = rho / (1 - p + p * rho))
    (ebs : bs = r1s * r2s) (ecs : cs = r2s * (1 - r1s)) :
    deriv (fun u ↦ (u + rho / (1 - p + p * rho)) / (u + 1 / (1 - p + p * rho) * (rho / (1 - p + p * rho)))) 0 = (-cs) / bs ^ 2 := by
  subst ecs ebs er2s er1s
  have hder : HasDerivAt (fun u ↦ (u + rho / (1 - p + p * rho)) / (u + 1 / (1 - p + p * rho) * (rho / (1 - p + p * rho)))) _ 0 :=
    ((hasDerivAt_id' _).add_const (rho / (1 - p + p * rho))).fun_div ((hasDerivAt_id' _).add_const (1 / (1 - p + p * rho) * (rho / (1 - p + p * rho)))) (by positivity)
  rw [hder.deriv]
  ring

/-- The derivative of the exit probability P = qs·u/(u + bs) with respect to u at u = 0 is p/r1s, written here as p/(r1s·x) times x for any positive x. -/
theorem slow_flicker_exit_probability_slope (x rho p r1s : ℝ) (hx : 0 < x) (hrho : 0 < rho) (hp : 0 < p) (hne : 1 - p + p * rho ≠ 0)
    (hne1 : 0 + 1 / (1 - p + p * rho) * (rho / (1 - p + p * rho)) ≠ 0) (hne2 : r1s * x ≠ 0)
    (er1s : r1s = 1 / (1 - p + p * rho)) :
    deriv (fun u ↦ p * (rho / (1 - p + p * rho)) * u / (u + 1 / (1 - p + p * rho) * (rho / (1 - p + p * rho)))) 0 = p / (r1s * x) * x := by
  subst er1s
  have hder : HasDerivAt (fun u ↦ p * (rho / (1 - p + p * rho)) * u / (u + 1 / (1 - p + p * rho) * (rho / (1 - p + p * rho)))) _ 0 :=
    ((hasDerivAt_id' _).const_mul (p * (rho / (1 - p + p * rho)))).fun_div ((hasDerivAt_id' _).add_const (1 / (1 - p + p * rho) * (rho / (1 - p + p * rho)))) (by positivity)
  rw [hder.deriv]
  field_simp
  ring

/-- The derivative of the mean step count N, written as a function of u, is p/r1s at u = 0. -/
theorem slow_flicker_step_count_slope (rho p r1s : ℝ) (hrho : 0 < rho) (hp : 0 < p) (hne : 1 - p + p * rho ≠ 0)
    (hne1 : 0 + 1 / (1 - p + p * rho) * (rho / (1 - p + p * rho)) ≠ 0) (hne2 : r1s ≠ 0)
    (er1s : r1s = 1 / (1 - p + p * rho)) :
    deriv (fun u ↦ 1 + p * u * (2 * (1 - p) * u + rho / (1 - p + p * rho)) / (u + 1 / (1 - p + p * rho) * (rho / (1 - p + p * rho)))) 0 = p / r1s := by
  subst er1s
  have hder : HasDerivAt (fun u ↦ 1 + p * u * (2 * (1 - p) * u + rho / (1 - p + p * rho)) / (u + 1 / (1 - p + p * rho) * (rho / (1 - p + p * rho)))) _ 0 :=
    ((((hasDerivAt_id' _).const_mul p).fun_mul (((hasDerivAt_id' _).const_mul (2 * (1 - p))).add_const (rho / (1 - p + p * rho)))).fun_div ((hasDerivAt_id' _).add_const (1 / (1 - p + p * rho) * (rho / (1 - p + p * rho)))) (by positivity)).const_add 1
  rw [hder.deriv]
  field_simp
  ring

end TwoStateFlickerUnderRateRescaling
